import Mathlib

/-!
# Solute ahead of a planar solidification front: two identities of a two-station model

A planar front advances at constant speed V into a melt whose dilute solute diffuses, with coefficient D, in the liquid only. The solid takes up the concentration k·C_F, where k is the partition coefficient and C_F the liquid concentration at the front. A second station, at distance a, has concentration C_M. Steady drift and diffusion carry the flux f·C_M − b·C_F toward the front, with q = exp(−Va/D) and exchange speeds f = V/(1−q), b = Vq/(1−q).

In the time-dependent model, each station is a liquid layer of thickness a, this flux law holds at every instant, and the deep melt supplies a constant flux. Deviations from the steady state are sums of terms exp(−μt/a), where μ² − (f+b+kV)μ + kVf = 0.

If stirring instead fixes C_M, CFr denotes the steady ratio C_F/C_M.
-/

open Real

namespace SoluteAheadOfAPlanarSolidification

/-- The discriminant of the equation μ² − (f + b + kV)μ + kVf = 0 for the relaxation speeds μ equals (f − b − kV)² + 4fb. -/
theorem relaxation_discriminant_eq_square_add_four_f_b (V D k a q b f : ℝ) (hV : 0 < V) (hD : 0 < D) (hk : 0 < k) (ha : 0 < a) (hne : 1 - q ≠ 0)
    (eq : q = exp ((-V) * a / D)) (eb : b = V * q / (1 - q)) (ef : f = V / (1 - q)) :
    (f + b + k * V) ^ 2 - 4 * k * V * f = (f - b - k * V) ^ 2 + 4 * f * b := by
  subst ef eb eq
  ring

/-- With the concentration C_M held fixed at distance a, the ratio CFr = 1/(k + (1 − k)q) satisfies the steady solute balance at the front. The arriving flux f − b·CFr equals the uptake V·k·CFr by the solid, both divided by C_M. -/
theorem stirred_melt_ratio_satisfies_front_balance (V D k a q CFr b f : ℝ) (hV : 0 < V) (hD : 0 < D) (hk : 0 < k) (ha : 0 < a)
    (hne : k + (1 - k) * q ≠ 0) (hne1 : 1 - q ≠ 0) (eq : q = exp ((-V) * a / D))
    (eCFr : CFr = 1 / (k + (1 - k) * q)) (eb : b = V * q / (1 - q)) (ef : f = V / (1 - q)) :
    f - b * CFr = V * k * CFr := by
  subst ef eb eCFr eq
  grind

end SoluteAheadOfAPlanarSolidification
